import Mathlib

/-!
# Thermal displacement of a freely sliding wafer and the resulting overlay error

A thin, isotropic, freely sliding elastic wafer (radius Rd, thickness hh, Young's modulus Y, Poisson ratio n, linear expansion coefficient al, heat capacity per volume cv) in plane stress holds heat q, spread axisymmetrically about its centre. At radius x, Tt is the temperature rise, ut the outward displacement, srt the radial stress and sht the hoop stress (tension positive).

The displacement caused by the heat is taken as given: (As/x)·[f + (1−n)/(1+n)·x²/Rd²], where f is the fraction of the heat inside x and As = (1+n)·al·q/(2π·cv·hh). Outside the heat in an unbounded wafer it becomes A1/x, with A1 standing for As. A feature printed there at position p has, after cooling, the overlay error −A1·p/|p|², to first order in the strain. For an exposure field centred at (x, 0), p = (x + xi, η); the theorems take η = 0.
-/

open Real

namespace ThermalDisplacementOfAFreelySliding

/-- For the particular profiles ut = x³ + sin x and Tt = exp(−x), the plane-stress expressions for srt and sht satisfy the radial Hooke's law with thermal strain: (srt − n·sht)/Y + al·Tt equals the radial strain d(ut)/dx. -/
theorem stresses_satisfy_radial_hooke_law_for_sample_profiles (x al Y n Tt ut sht srt : ℝ) (hx : 0 < x) (hal : 0 < al) (hY : 0 < Y) (hn : 0 < n)
    (hne : 1 - n ^ 2 ≠ 0) (eTt : Tt = exp (-x)) (eut : ut = x ^ 3 + sin x)
    (esht : sht = Y / (1 - n ^ 2) * (ut / x + n * deriv (fun x ↦ x ^ 3 + sin x) x - (1 + n) * al * Tt))
    (esrt : srt = Y / (1 - n ^ 2) * (deriv (fun x ↦ x ^ 3 + sin x) x + n * ut / x - (1 + n) * al * Tt)) :
    (srt - n * sht) / Y + al * Tt = deriv (fun x ↦ x ^ 3 + sin x) x := by
  subst esrt esht eut eTt
  have hder : HasDerivAt (fun x ↦ x ^ 3 + sin x) _ x :=
    ((hasDerivAt_id' _).fun_pow 3).fun_add (hasDerivAt_id' _).sin
  rw [hder.deriv]
  field_simp
  ring

/-- For the particular profiles ut = x³ + sin x and Tt = exp(−x), the plane-stress expressions for srt and sht satisfy the circumferential Hooke's law with thermal strain: (sht − n·srt)/Y + al·Tt equals the hoop strain ut/x. -/
theorem stresses_satisfy_hoop_hooke_law_for_sample_profiles (x al Y n Tt ut sht srt : ℝ) (hx : 0 < x) (hal : 0 < al) (hY : 0 < Y) (hn : 0 < n)
    (hne : 1 - n ^ 2 ≠ 0) (eTt : Tt = exp (-x)) (eut : ut = x ^ 3 + sin x)
    (esht : sht = Y / (1 - n ^ 2) * (ut / x + n * deriv (fun x ↦ x ^ 3 + sin x) x - (1 + n) * al * Tt))
    (esrt : srt = Y / (1 - n ^ 2) * (deriv (fun x ↦ x ^ 3 + sin x) x + n * ut / x - (1 + n) * al * Tt)) :
    (sht - n * srt) / Y + al * Tt = ut / x := by
  subst esrt esht eut eTt
  have hder : HasDerivAt (fun x ↦ x ^ 3 + sin x) _ x :=
    ((hasDerivAt_id' _).fun_pow 3).fun_add (hasDerivAt_id' _).sin
  rw [hder.deriv]
  field_simp
  ring

/-- For heat spread evenly over the wafer, f = x²/Rd², the displacement formula reduces to free expansion: al·x times the uniform temperature rise q/(π·Rd²·hh·cv). -/
theorem uniform_heating_displacement_is_free_expansion (x Rd q cv hh al n As : ℝ) (hx : 0 < x) (hRd : 0 < Rd) (hq : 0 < q) (hcv : 0 < cv)
    (hhh : 0 < hh) (hal : 0 < al) (hn : 0 < n)
    (eAs : As = (1 + n) * al * q / (2 * π * cv * hh)) :
    As / x * (x ^ 2 / Rd ^ 2 + (1 - n) / (1 + n) * x ^ 2 / Rd ^ 2) = al * x * q / (π * Rd ^ 2 * hh * cv) := by
  subst eAs
  field_simp
  ring

/-- At the centre (x, 0) of the exposure field, the radial component of the far-field overlay error equals −A1/x, a shift toward the wafer centre. -/
theorem radial_overlay_error_at_field_centre (x A1 : ℝ) (hx : 0 < x) (hA1 : 0 < A1) (hne : (x + 0) ^ 2 + 0 ^ 2 ≠ 0) :
    (-A1) * (x + 0) / ((x + 0) ^ 2 + 0 ^ 2) = (-A1) / x := by
  field_simp
  ring

/-- At the centre (x, 0) of the exposure field, the derivative of the radial component of the far-field overlay error with respect to the radial offset xi equals +A1/x². -/
theorem radial_overlay_slope_at_field_centre (x A1 : ℝ) (hx : 0 < x) (hA1 : 0 < A1) (hne : (x + 0) ^ 2 + 0 ^ 2 ≠ 0) :
    deriv (fun xi ↦ (-A1) * (x + xi) / ((x + xi) ^ 2 + 0 ^ 2)) 0 = A1 / x ^ 2 := by
  have hder : HasDerivAt (fun xi ↦ (-A1) * (x + xi) / ((x + xi) ^ 2 + 0 ^ 2)) _ 0 :=
    (((hasDerivAt_id' _).const_add x).const_mul (-A1)).fun_div ((((hasDerivAt_id' _).const_add x).fun_pow 2).add_const (0 ^ 2)) (by positivity)
  rw [hder.deriv]
  field_simp
  ring

end ThermalDisplacementOfAFreelySliding
